import Mathlib

/-!
# Telegraph noise of a single trap read through two adjacent averaging windows

A trap in a pixel's readout transistor is a stationary two-state Markov process with capture rate k1 and emission rate k0; when filled, it adds a voltage a. Its occupancy is pk = k1/(k1+k0), its relaxation time τ = 1/(k1+k0). Pt is the probability that a trap filled at time zero is filled at time t.

A linear readout without other noise subtracts uniform averages over two adjacent windows, each of length T. The difference's variance is taken as given: V = a²·pk·(1−pk)·Fu, with u = T/τ, scaling function Fu = 2·Nu/u² and Nu = 2u−3+4exp(−u)−exp(−2u).

Put w = k0·T and r = k1/k0. For w ≪ 1, V/a² approximately follows the plateau 4w/3 when 1 ≪ r ≪ 1/w and the large-r law 4/(wr²) when r ≫ 1/w.
-/

open Real

namespace TelegraphNoiseOfASingleTrap

/-- For positive rates and t > 0, the probability Pt = pk + (1 − pk)·exp(−(k1 + k0)·t) satisfies the rate equation dPt/dt = k1·(1 − Pt) − k0·Pt. -/
theorem filling_probability_satisfies_rate_equation (t k0 k1 pk Pt : ℝ) (ht : 0 < t) (hk0 : 0 < k0) (hk1 : 0 < k1)
    (epk : pk = k1 / (k1 + k0)) (ePt : Pt = pk + (1 - pk) * exp ((-(k1 + k0)) * t)) :
    deriv (fun t ↦ k1 / (k1 + k0) + (1 - k1 / (k1 + k0)) * exp ((-(k1 + k0)) * t)) t = k1 * (1 - Pt) - k0 * Pt := by
  subst ePt epk
  have hder : HasDerivAt (fun t ↦ k1 / (k1 + k0) + (1 - k1 / (k1 + k0)) * exp ((-(k1 + k0)) * t)) _ t :=
    (((hasDerivAt_id' _).const_mul (-(k1 + k0))).exp.const_mul (1 - k1 / (k1 + k0))).const_add (k1 / (k1 + k0))
  rw [hder.deriv]
  field_simp
  ring

/-- The mean number of jumps per unit time, (1 − pk)·k1 + pk·k0, equals 2·pk·(1 − pk) times the relaxation rate k1 + k0. -/
theorem mean_jump_rate_from_occupancy_and_relaxation_rate (k0 k1 pk : ℝ) (hk0 : 0 < k0) (hk1 : 0 < k1) (epk : pk = k1 / (k1 + k0)) :
    (1 - pk) * k1 + pk * k0 = 2 * pk * (1 - pk) * (k1 + k0) := by
  subst epk
  field_simp
  ring

/-- For every u > 0, the scaling function Fu equals 4/u − 6/u² plus the exponential term (8exp(−u) − 2exp(−2u))/u². -/
theorem scaling_function_as_inverse_powers_plus_exponentials (u Nu Fu : ℝ) (hu : 0 < u) (eNu : Nu = 2 * u - 3 + 4 * exp (-u) - exp ((-2) * u))
    (eFu : Fu = 2 * Nu / u ^ 2) :
    Fu = 4 / u - 6 / u ^ 2 + (8 * exp (-u) - 2 * exp ((-2) * u)) / u ^ 2 := by
  subst eFu eNu
  field_simp
  ring

/-- For w > 0, the large-r law 4/(wr²) takes the plateau value 4w/3 at the ratio of capture to emission rate r = √3/w. -/
theorem large_rate_ratio_law_meets_plateau (w : ℝ) (hw : 0 < w) :
    4 / (w * (√3 / w) ^ 2) = 4 * w / 3 := by
  grind

end TelegraphNoiseOfASingleTrap
